import Mathlib

/-!
# Gain saturation and local gain in a diode laser with two unequal facets

A diode laser runs in steady state at one wavelength, without internal loss. Injection is uniform, carriers do not diffuse along the cavity, and they respond to the summed power Pt = P₊ + P₋ of the two guided waves, interference averaged out.

The modal gain is ga·(N − nt), with carrier density N, transparency density nt, and ga the confinement factor times the differential gain. Gi is the number of carriers injected per volume and time, ts the carrier lifetime without stimulated emission, As the active cross-section, Es the photon energy, and nsol the steady-state N.

With saturation power Ps = As·Es/(ga·ts), k = √(P₊P₋)/Ps, which is constant along the cavity. For facet power reflectivities R₁, R₂ and θᵢ = ln(1/√Rᵢ), lt = θ₁ + θ₂ and sv = sinh θ₁ + sinh θ₂. At a given point, ch = cosh u with u = ln √(P₊/P₋).
-/

open Real

namespace GainSaturationAndLocalGainIn

/-- At the steady-state carrier density, the modal gain equals the unsaturated gain ga·(ts·Gi − nt) divided by one plus the ratio of the total guided power to the saturation power. -/
theorem modal_gain_saturates_with_total_power (ga ts Gi nt As Es Pt nsol : ℝ) (hga : 0 < ga) (hts : 0 < ts) (hGi : 0 < Gi)
    (hnt : 0 < nt) (hAs : 0 < As) (hEs : 0 < Es) (hPt : 0 < Pt)
    (ensol : nsol = (Gi + ga * nt * Pt / (As * Es)) / (1 / ts + ga * Pt / (As * Es))) :
    ga * (nsol - nt) = ga * (ts * Gi - nt) / (1 + Pt * ga * ts / (As * Es)) := by
  subst ensol
  field_simp
  ring

/-- The local gain times the cavity length, (lt + 2k·sv)/(1 + 2k·ch), has the derivative 2(sv − lt·ch)/(1 + 2k·ch)² with respect to k when sv, lt and ch are held fixed. -/
theorem deriv_local_gain_times_length_wrt_k (k sv ch lt : ℝ) (hk : 0 < k) (hsv : 0 < sv) (hch : 0 < ch) (hlt : 0 < lt) :
    deriv (fun k ↦ (lt + 2 * k * sv) / (1 + 2 * k * ch)) k = 2 * (sv - lt * ch) / (1 + 2 * k * ch) ^ 2 := by
  have hder : HasDerivAt (fun k ↦ (lt + 2 * k * sv) / (1 + 2 * k * ch)) _ k :=
    ((((hasDerivAt_id' _).const_mul 2).mul_const sv).const_add lt).fun_div ((((hasDerivAt_id' _).const_mul 2).mul_const ch).const_add 1) (by positivity)
  rw [hder.deriv]
  ring

end GainSaturationAndLocalGainIn
